import Mathlib

/-!
# Casimir free energy: identities for stability and for a layered metamaterial facing gold

Bodies of linear, local materials interact across a homogeneous medium in thermal equilibrium. Their Casimir free energy is a sum over imaginary frequencies iξ. For bodies whose T-operators share a sign, each term is proportional to ln det(1 − Y), where the symmetric coupling operator Y has nonzero eigenvalues in pairs ±σ. In the first theorem, sg is one such σ.

The other theorems concern a layered metamaterial half-space facing gold across a vacuum gap of width ds. Here kk is the lateral wave number, kap = ξ/c, and Ks = √(kk² + kap²). The permittivities along and normal to the layers are ea and eb. The transverse magnetic (TM) decay constant in the metamaterial obeys K_TM² = ea·(kap² + kk²/eb). In the last theorem, sg is the product of both surfaces' reflection amplitudes for one polarisation, and umode = sg·exp(−2·Ks·ds) is the round-trip factor.
-/

open Real

namespace CasimirFreeEnergyIdentitiesForStability

/-- For positive sg ≠ 1, the contribution sg/(1 − sg) − sg/(1 + sg) of the eigenvalue pair ±sg to tr((1 − Y)⁻¹Y) equals 2·sg²/(1 − sg²). -/
theorem eigenvalue_pair_contribution_to_trace (sg : ℝ) (hsg : 0 < sg) (hne : 1 - sg ≠ 0) (hne1 : 1 - sg ^ 2 ≠ 0) :
    sg / (1 - sg) - sg / (1 + sg) = 2 * sg ^ 2 / (1 - sg ^ 2) := by
  field_simp
  ring

/-- The difference ea²·Ks² − K_TM², written out in wave numbers and permittivities, equals kk²·(ea² − ea/eb) + kap²·(ea² − ea). -/
theorem tm_reflection_difference_of_squares (kk kap ea eb : ℝ) (hkk : 0 < kk) (hkap : 0 < kap) (hea : 0 < ea) (heb : 0 < eb) :
    ea ^ 2 * (kk ^ 2 + kap ^ 2) - ea * (kap ^ 2 + kk ^ 2 / eb) = kk ^ 2 * (ea ^ 2 - ea / eb) + kap ^ 2 * (ea ^ 2 - ea) := by
  ring

/-- For positive Ks, ds and sg, and umode ≠ 1, the derivative of one mode's free-energy logarithm ln(1 − umode) with respect to the gap width ds equals 2·Ks·umode/(1 − umode). -/
theorem gap_derivative_of_mode_free_energy_logarithm (Ks ds sg umode : ℝ) (hKs : 0 < Ks) (hds : 0 < ds) (hsg : 0 < sg) (hne : 1 - umode ≠ 0)
    (eumode : umode = sg * exp ((-2) * Ks * ds)) :
    deriv (fun ds ↦ log (1 - sg * exp ((-2) * Ks * ds))) ds = 2 * Ks * umode / (1 - umode) := by
  subst eumode
  have hder : HasDerivAt (fun ds ↦ log (1 - sg * exp ((-2) * Ks * ds))) _ ds :=
    ((((hasDerivAt_id' _).const_mul ((-2) * Ks)).exp.const_mul sg).const_sub 1).log (by positivity)
  rw [hder.deriv]
  ring

end CasimirFreeEnergyIdentitiesForStability
